import Mathlib

/-!
# Additivity errors of composite energies

A composite energy estimates a high-method, big-basis energy, the target, from other method–basis combinations. Its error is target minus composite. In EHB, EHS, ELB and ELS, H and L denote the high and low method, B and S the big and small basis.

In the cubic model, the energies at cardinal number X are EXH = eH + AH/X³ and EXL = eL + AL/X³, and likewise at Z. epsXZ is the error for small basis X and big basis Z. The numbers eH, eL, AH, AL, X and Z are positive.

In a2s to aqb, 2, 4 and q denote MP2, MP4 and QCISD(T) energies; s is a small basis, d adds diffuse functions, p polarisation functions, b both. J2 and J4 are b − d − p + s for MP2 and MP4. K1 is a4s plus the diffuse, polarisation and QCISD(T) increments from a4s.
-/

open Real

namespace AdditivityErrorsOfCompositeEnergies

/-- The error of the composite energy equals the method correction (high minus low) in the big basis minus that in the small basis. -/
theorem composite_error_eq_difference_of_method_corrections (EHB EHS ELB ELS : ℝ) :
    EHB - (ELB + EHS - ELS) = EHB - ELB - (EHS - ELS) := by
  ring

/-- The error of the composite energy equals the basis correction (big minus small) of the high method minus that of the low method. -/
theorem composite_error_eq_difference_of_basis_corrections (EHB EHS ELB ELS : ℝ) :
    EHB - (ELB + EHS - ELS) = EHB - EHS - (ELB - ELS) := by
  ring

/-- If both methods follow the inverse-cubic law, the error of the composite energy is (AH − AL)(1/Z³ − 1/X³). -/
theorem composite_error_for_inverse_cubic_convergence (eH eL AH AL X Z EXH EXL epsXZ : ℝ) (heH : 0 < eH) (heL : 0 < eL) (hAH : 0 < AH)
    (hAL : 0 < AL) (hX : 0 < X) (hZ : 0 < Z) (eEXH : EXH = eH + AH / X ^ 3)
    (eEXL : EXL = eL + AL / X ^ 3)
    (eepsXZ : epsXZ = eH + AH / Z ^ 3 - (eL + AL / Z ^ 3 + EXH - EXL)) :
    epsXZ = (AH - AL) * (1 / Z ^ 3 - 1 / X ^ 3) := by
  subst eepsXZ eEXL eEXH
  ring

/-- The error of the additive sum K1 relative to the QCISD(T) energy in the full basis is the change of the QCISD(T) − MP4 correction from the small to the full basis, plus the MP4 coupling J4. -/
theorem additive_sum_error_eq_qcisdt_shift_add_mp4_coupling (a4s a4d a4p a4b aqs aqb J4 K1 : ℝ) (eJ4 : J4 = a4b - a4d - a4p + a4s)
    (eK1 : K1 = a4s + (a4d - a4s) + (a4p - a4s) + (aqs - a4s)) :
    aqb - K1 = aqb - a4b - (aqs - a4s) + J4 := by
  subst eK1 eJ4
  ring

/-- When the MP2 coupling J2 is added to K1, the error relative to the QCISD(T) energy in the full basis is the change of the QCISD(T) − MP4 correction from the small to the full basis, plus J4 − J2. -/
theorem g2_type_sum_error_eq_qcisdt_shift_add_coupling_difference (a2s a2d a2p a2b a4s a4d a4p a4b aqs aqb J2 J4 K1 : ℝ) (eJ2 : J2 = a2b - a2d - a2p + a2s)
    (eJ4 : J4 = a4b - a4d - a4p + a4s)
    (eK1 : K1 = a4s + (a4d - a4s) + (a4p - a4s) + (aqs - a4s)) :
    aqb - (K1 + J2) = aqb - a4b - (aqs - a4s) + J4 - J2 := by
  subst eK1 eJ4 eJ2
  ring

/-- The difference J4 − J2 equals the change of the MP4 − MP2 correction on adding diffuse functions to the polarised basis, minus its change on adding them to the small basis. -/
theorem coupling_difference_eq_difference_of_mp4_correction_shifts (a2s a2d a2p a2b a4s a4d a4p a4b J2 J4 : ℝ) (eJ2 : J2 = a2b - a2d - a2p + a2s)
    (eJ4 : J4 = a4b - a4d - a4p + a4s) :
    J4 - J2 = a4b - a2b - (a4p - a2p) - (a4d - a2d - (a4s - a2s)) := by
  subst eJ4 eJ2
  ring

end AdditivityErrorsOfCompositeEnergies
